import Mathlib

/-!
# Apparent charge transition levels of defects with excited states

Independent defects in a semiconductor are in equilibrium with a heat bath at temperature T and an electron reservoir at Fermi level μ. The filled charge state has one electron more than the empty one. All level energies are independent of temperature. t is kT and b is 1/(kT), with k Boltzmann's constant; et is the filled minus the empty ground-level energy. The filled state has an excited level at D above its ground level, the empty state one at Cx above its own. The degeneracies of ground and excited level are ga and gb (filled), ha and hb (empty). Est is the apparent level, the Fermi level at which both charge states are equally populated, and Hst is the enthalpy of filling. For defects fixed on two kinds of site, a1 and a2 are the filled-to-empty population ratios on each site at μ = 0.
-/

open Real

namespace ApparentChargeTransitionLevelsOfDefects

/-- The apparent level minus t times its derivative with respect to t equals the enthalpy of filling: the ground-to-ground level et plus the mean excitation energy of the filled state minus that of the empty state. -/
theorem enthalpy_of_filling_from_apparent_level (t D Cx et ga gb ha hb Est Hst : ℝ) (ht : 0 < t) (hD : 0 < D) (hCx : 0 < Cx)
    (het : 0 < et) (hga : 0 < ga) (hgb : 0 < gb) (hha : 0 < ha) (hhb : 0 < hb)
    (eEst : Est = et - t * log ((ga + gb * exp ((-D) / t)) / (ha + hb * exp ((-Cx) / t))))
    (eHst : Hst = et + gb * D * exp ((-D) / t) / (ga + gb * exp ((-D) / t)) - hb * Cx * exp ((-Cx) / t) / (ha + hb * exp ((-Cx) / t))) :
    Est - t * deriv (fun t ↦ et - t * log ((ga + gb * exp ((-D) / t)) / (ha + hb * exp ((-Cx) / t)))) t = Hst := by
  subst eHst eEst
  have hder : HasDerivAt (fun t ↦ et - t * log ((ga + gb * exp ((-D) / t)) / (ha + hb * exp ((-Cx) / t)))) _ t :=
    ((hasDerivAt_id' _).fun_mul ((((((hasDerivAt_const _ (-D)).fun_div (hasDerivAt_id' _) (by positivity)).exp.const_mul gb).const_add ga).fun_div ((((hasDerivAt_const _ (-Cx)).fun_div (hasDerivAt_id' _) (by positivity)).exp.const_mul hb).const_add ha) (by positivity)).log (by positivity))).const_sub et
  rw [hder.deriv]
  field_simp
  ring

/-- For two equally common sites, the mean of the population ratios a1 and a2 times the mean of their reciprocals equals 1 plus (a1 − a2)²/(4·a1·a2). -/
theorem mean_ratio_times_mean_inverse_ratio_for_two_sites (a1 a2 : ℝ) (ha1 : 0 < a1) (ha2 : 0 < a2) :
    (a1 + a2) / 2 * (1 / a1 + 1 / a2) / 2 = 1 + (a1 - a2) ^ 2 / (4 * a1 * a2) := by
  field_simp
  ring

end ApparentChargeTransitionLevelsOfDefects
